import Mathlib

/-!
# Steady relief of a polished two-grain diamond film

A pad slides at speed v under mean pressure p over a diamond film with rigid (111) grains (type 1, area fraction f) and (100) grains (type 2, area fraction 1 − f). Each type recedes at its Preston constant, k1 or k2, times v times its local pressure. The pad is a bed of independent springs with stiffness s, pressure per unit compression, and touches both types. The relief is the height of type 1 minus that of type 2: g0 initially, hT at time t, hS in the steady state. Further, lamS = f·k2 + (1 − f)·k1, and gS = v·s·lamS is the relaxation rate. The scaled steady relief is s·hS/p, with r = k1/k2, dl = 1 − r and y = k2/k1; it is called Hd when written in dl and Hy when written in y.
-/

open Real

namespace SteadyReliefOfAPolishedTwo

/-- The relief that relaxes exponentially from g0 to hS at the rate gS has a time derivative equal to the removal rate of type 2 minus that of type 1. -/
theorem exponential_relief_satisfies_removal_law (p s v k1 k2 t g0 f lamS gS hS hT : ℝ) (hp : 0 < p) (hs : 0 < s) (hv : 0 < v)
    (hk1 : 0 < k1) (hk2 : 0 < k2) (ht : 0 < t) (hg0 : 0 < g0) (hf : 0 < f)
    (hne : s * lamS ≠ 0) (hne1 : s * (f * k2 + (1 - f) * k1) ≠ 0)
    (elamS : lamS = f * k2 + (1 - f) * k1) (egS : gS = v * s * lamS)
    (ehS : hS = p * (k2 - k1) / (s * lamS)) (ehT : hT = hS + (g0 - hS) * exp ((-gS) * t)) :
    deriv (fun t ↦ p * (k2 - k1) / (s * (f * k2 + (1 - f) * k1)) + (g0 - p * (k2 - k1) / (s * (f * k2 + (1 - f) * k1))) * exp ((-(v * s * (f * k2 + (1 - f) * k1))) * t)) t = (-v) * (k1 * (p + s * (1 - f) * hT) - k2 * (p - s * f * hT)) := by
  subst ehT ehS egS elamS
  have hder : HasDerivAt (fun t ↦ p * (k2 - k1) / (s * (f * k2 + (1 - f) * k1)) + (g0 - p * (k2 - k1) / (s * (f * k2 + (1 - f) * k1))) * exp ((-(v * s * (f * k2 + (1 - f) * k1))) * t)) _ t :=
    (((hasDerivAt_id' _).const_mul (-(v * s * (f * k2 + (1 - f) * k1)))).exp.const_mul (g0 - p * (k2 - k1) / (s * (f * k2 + (1 - f) * k1)))).const_add (p * (k2 - k1) / (s * (f * k2 + (1 - f) * k1)))
  rw [hder.deriv]
  grind

/-- At the steady relief, grains of type 1 recede at the rate v·p·k1·k2/lamS. -/
theorem type1_removal_rate_at_steady_relief (p s v k1 k2 f lamS hS : ℝ) (hp : 0 < p) (hs : 0 < s) (hv : 0 < v) (hk1 : 0 < k1)
    (hk2 : 0 < k2) (hf : 0 < f) (hne : s * lamS ≠ 0) (hne1 : lamS ≠ 0)
    (elamS : lamS = f * k2 + (1 - f) * k1) (ehS : hS = p * (k2 - k1) / (s * lamS)) :
    v * k1 * (p + s * (1 - f) * hS) = v * p * k1 * k2 / lamS := by
  subst ehS elamS
  grind

/-- At the steady relief, grains of type 2 recede at the rate v·p·k1·k2/lamS. -/
theorem type2_removal_rate_at_steady_relief (p s v k1 k2 f lamS hS : ℝ) (hp : 0 < p) (hs : 0 < s) (hv : 0 < v) (hk1 : 0 < k1)
    (hk2 : 0 < k2) (hf : 0 < f) (hne : s * lamS ≠ 0) (hne1 : lamS ≠ 0)
    (elamS : lamS = f * k2 + (1 - f) * k1) (ehS : hS = p * (k2 - k1) / (s * lamS)) :
    v * k2 * (p - s * f * hS) = v * p * k1 * k2 / lamS := by
  subst ehS elamS
  grind

/-- With r = 1 − dl, the scaled steady relief (1 − r)/(f + (1 − f)·r) equals dl/(1 − (1 − f)·dl). -/
theorem scaled_relief_in_terms_of_contrast_deviation (f dl Hd : ℝ) (hf : 0 < f) (hdl : 0 < dl) (hne : 1 - (1 - f) * dl ≠ 0)
    (hne1 : f + (1 - f) * (1 - dl) ≠ 0) (eHd : Hd = dl / (1 - (1 - f) * dl)) :
    (1 - (1 - dl)) / (f + (1 - f) * (1 - dl)) = Hd := by
  subst eHd
  ring

/-- The derivative of the scaled steady relief with respect to the removal ratio r = k1/k2, taken at r = 0, is −1/f². -/
theorem scaled_relief_slope_at_zero_removal_ratio (f : ℝ) (hf : 0 < f) (hne : f + (1 - f) * 0 ≠ 0) :
    deriv (fun r ↦ (1 - r) / (f + (1 - f) * r)) 0 = (-1) / f ^ 2 := by
  have hder : HasDerivAt (fun r ↦ (1 - r) / (f + (1 - f) * r)) _ 0 :=
    ((hasDerivAt_id' _).const_sub 1).fun_div (((hasDerivAt_id' _).const_mul (1 - f)).const_add f) (by positivity)
  rw [hder.deriv]
  ring

/-- With r = 1/y, the scaled steady relief (1 − r)/(f + (1 − f)·r) equals (y − 1)/(f·y + 1 − f). -/
theorem scaled_relief_in_terms_of_inverse_removal_ratio (y f Hy : ℝ) (hy : 0 < y) (hf : 0 < f) (hne : f * y + 1 - f ≠ 0)
    (hne1 : f + (1 - f) * (1 / y) ≠ 0) (eHy : Hy = (y - 1) / (f * y + 1 - f)) :
    (1 - 1 / y) / (f + (1 - f) * (1 / y)) = Hy := by
  subst eHy
  field_simp
  ring

/-- The derivative of the scaled steady relief with respect to the inverse removal ratio y = k2/k1, taken at y = 0, is 1/(1 − f)². -/
theorem scaled_relief_slope_at_zero_inverse_removal_ratio (f : ℝ) (hf : 0 < f) (hne : f * 0 + 1 - f ≠ 0) (hne1 : (1 - f) ^ 2 ≠ 0) :
    deriv (fun y ↦ (y - 1) / (f * y + 1 - f)) 0 = 1 / (1 - f) ^ 2 := by
  have hder : HasDerivAt (fun y ↦ (y - 1) / (f * y + 1 - f)) _ 0 :=
    ((hasDerivAt_id' _).sub_const 1).fun_div ((((hasDerivAt_id' _).const_mul f).add_const 1).sub_const f) (by positivity)
  rw [hder.deriv]
  ring

/-- The derivative of the scaled steady relief with respect to the area fraction f of type 1, taken at f = 0, is −((1 − r)/r)². -/
theorem scaled_relief_slope_at_zero_type1_fraction (r : ℝ) (hr : 0 < r) (hne : 0 + (1 - 0) * r ≠ 0) :
    deriv (fun f ↦ (1 - r) / (f + (1 - f) * r)) 0 = -((1 - r) / r) ^ 2 := by
  have hder : HasDerivAt (fun f ↦ (1 - r) / (f + (1 - f) * r)) _ 0 :=
    (hasDerivAt_const _ (1 - r)).fun_div ((hasDerivAt_id' _).fun_add (((hasDerivAt_id' _).const_sub 1).mul_const r)) (by positivity)
  rw [hder.deriv]
  ring

/-- The derivative of the scaled steady relief with respect to the area fraction f of type 1, taken at f = 1, is −(1 − r)². -/
theorem scaled_relief_slope_at_full_type1_fraction (r : ℝ) (hr : 0 < r) (hne : 1 + (1 - 1) * r ≠ 0) :
    deriv (fun f ↦ (1 - r) / (f + (1 - f) * r)) 1 = -(1 - r) ^ 2 := by
  have hder : HasDerivAt (fun f ↦ (1 - r) / (f + (1 - f) * r)) _ 1 :=
    (hasDerivAt_const _ (1 - r)).fun_div ((hasDerivAt_id' _).fun_add (((hasDerivAt_id' _).const_sub 1).mul_const r)) (by positivity)
  rw [hder.deriv]
  ring

/-- The two-term form dl + (1 − f)·dl² falls short of the scaled steady relief by the fraction (1 − f)²·dl². -/
theorem relative_shortfall_of_weak_contrast_form (f dl Hd : ℝ) (hf : 0 < f) (hdl : 0 < dl) (hne : 1 - (1 - f) * dl ≠ 0) (hne1 : Hd ≠ 0)
    (eHd : Hd = dl / (1 - (1 - f) * dl)) :
    1 - (dl + (1 - f) * dl ^ 2) / Hd = (1 - f) ^ 2 * dl ^ 2 := by
  subst eHd
  field_simp
  ring

end SteadyReliefOfAPolishedTwo
